import Mathlib

/-!
# Induced coherence between two parametric amplifiers: coherence and fringe visibility

Two coherently pumped crystals act as lossless, phase-matched parametric amplifiers, each with one signal mode, one idler mode and a classical, undepleted pump. All input modes of the apparatus are in the vacuum state. The idler of crystal 1 passes a filter and is matched to the idler mode of crystal 2. The two signals meet on a balanced beam splitter.

x is the modulus |t| of the filter's amplitude transmission. n is the mean number of signal photons per pulse emitted by crystal 1; for the visibility, the gains are equal, so crystal 2 on its own would also emit n.

The model gives these expressions, taken here as premises: the squared modulus of the signals' first-order coherence, |g⁽¹⁾|² = x²(1 + n)/(1 + x²n); the fraction of signal 2 induced by idler 1, f = x²n/(1 + x²n); and the fringe visibility, V = 2x√(1 + n)/(2 + x²n).
-/

open Real

namespace InducedCoherenceBetweenTwoParametricAmplifiers

/-- For positive x and n, the squared coherence x²(1 + n)/(1 + x²n) equals f + (1 − f)x², where f = x²n/(1 + x²n) is the induced fraction of signal 2. -/
theorem squared_coherence_in_terms_of_induced_fraction (x n : ℝ) (hx : 0 < x) (hn : 0 < n) :
    x ^ 2 * (1 + n) / (1 + x ^ 2 * n) = x ^ 2 * n / (1 + x ^ 2 * n) + (1 - x ^ 2 * n / (1 + x ^ 2 * n)) * x ^ 2 := by
  field_simp
  ring

/-- For positive x and n, the derivative of the equal-gain visibility 2x√(1 + n)/(2 + x²n) with respect to the transmission modulus x, at fixed n, is 2√(1 + n)(2 − x²n)/(2 + x²n)². -/
theorem equal_gain_visibility_derivative_wrt_transmission (x n : ℝ) (hx : 0 < x) (hn : 0 < n) :
    deriv (fun x ↦ 2 * x * √(1 + n) / (2 + x ^ 2 * n)) x = 2 * √(1 + n) * (2 - x ^ 2 * n) / (2 + x ^ 2 * n) ^ 2 := by
  have hder : HasDerivAt (fun x ↦ 2 * x * √(1 + n) / (2 + x ^ 2 * n)) _ x :=
    (((hasDerivAt_id' _).const_mul 2).mul_const (√(1 + n))).fun_div ((((hasDerivAt_id' _).fun_pow 2).mul_const n).const_add 2) (by positivity)
  rw [hder.deriv]
  ring

end InducedCoherenceBetweenTwoParametricAmplifiers
